import Mathlib

/-!
# Two steps in the derivation of canonical energy fluctuations

At fixed volume and particle number, the canonical energy variance is ∂²ln Z/∂β² = k_BT²C_V, where β = 1/(k_BT). Differentiating the partition function Z term by term is justified by bounding functions such as E²·exp(−β₀E/2). In the first theorem, y is the energy E and b is a chosen inverse temperature β₀ > 0.

For an ideal electron gas with density of states g(ε) and Fermi–Dirac occupation f, define Iₗ = ∫ g(ε) εˡ f(1−f) dε over ε ≥ 0. To leading order in particle number, the canonical energy variance is I₂ − I₁²/I₀. Replacing εˡ by (ε−μ)ˡ, with μ the chemical potential, gives J₀ = I₀, J₁ = I₁ − μI₀ and J₂ = I₂ − 2μI₁ + μ²I₀. In the second theorem, ia, ib, ic and mus stand for I₀, I₁, I₂ and μ, treated as positive real numbers.
-/

open Real

namespace TwoStepsInTheDerivationOf

/-- For β₀ > 0, the derivative of E²·exp(−β₀E/2) with respect to the energy E vanishes at E = 4/β₀. -/
theorem energy_squared_weight_stationary_at_four_div_beta (b : ℝ) (hb : 0 < b) :
    deriv (fun y ↦ y ^ 2 * exp ((-b) * y / 2)) (4 / b) = 0 := by
  have hder : HasDerivAt (fun y ↦ y ^ 2 * exp ((-b) * y / 2)) _ (4 / b) :=
    ((hasDerivAt_id' _).fun_pow 2).fun_mul (((hasDerivAt_id' _).const_mul (-b)).div_const 2).exp
  rw [hder.deriv]
  grind

/-- For positive I₀, I₁, I₂ and μ, the terms in μ cancel in (I₂ − 2μI₁ + μ²I₀) − (I₁ − μI₀)²/I₀, leaving I₂ − I₁²/I₀. That is, J₂ − J₁²/J₀ = I₂ − I₁²/I₀. -/
theorem chemical_potential_cancels_in_variance_combination (ia ib ic mus : ℝ) (hia : 0 < ia) (hib : 0 < ib) (hic : 0 < ic) (hmus : 0 < mus) :
    ic - 2 * mus * ib + mus ^ 2 * ia - (ib - mus * ia) ^ 2 / ia = ic - ib ^ 2 / ia := by
  field_simp
  ring

end TwoStepsInTheDerivationOf
